import Mathlib

/-!
# Electron diffusion in the base and current gain of an npn transistor

An npn transistor with a uniformly doped base is in steady state at low injection, with zero base–collector voltage. Electrons cross the neutral base by diffusion in one dimension and recombine with a constant lifetime. W is the width of the neutral base, D the electron diffusion coefficient, L the electron diffusion length, and n0 the excess electron density at the emitter-side edge, x = 0. The excess density at position x is n0 · sinh((W − x)/L)/sinh(W/L), which vanishes at the collector-side edge, x = W. Fluxes are particle fluxes per area, positive towards the collector. The ratio W/L is written u, and 1/cosh u is the base transport factor, the fraction of injected electrons that reaches the collector. The ratio of collector current to emitter current is a, and a/(1 − a) is the ratio of collector current to base current.
-/

open Real

namespace ElectronDiffusionInTheBaseAnd

/-- For the given density profile, the electron diffusion flux entering the base at the emitter-side edge is D · n0/(L · tanh(W/L)). -/
theorem electron_flux_at_emitter_edge (W L D n0 : ℝ) (hW : 0 < W) (hL : 0 < L) (hD : 0 < D) (hn0 : 0 < n0) :
    (-D) * deriv (fun x ↦ n0 * sinh ((W - x) / L) / sinh (W / L)) 0 = D * n0 / (L * tanh (W / L)) := by
  have hder : HasDerivAt (fun x ↦ n0 * sinh ((W - x) / L) / sinh (W / L)) _ 0 :=
    ((((hasDerivAt_id' _).const_sub W).div_const L).sinh.const_mul n0).div_const (sinh (W / L))
  rw [hder.deriv]
  simp only [Real.sinh_eq, Real.cosh_eq, Real.tanh_eq_sinh_div_cosh]
  field_simp
  ring

/-- For the same profile, the electron diffusion flux leaving the base at the collector-side edge is D · n0/(L · sinh(W/L)). -/
theorem electron_flux_at_collector_edge (W L D n0 : ℝ) (hW : 0 < W) (hL : 0 < L) (hD : 0 < D) (hn0 : 0 < n0) :
    (-D) * deriv (fun x ↦ n0 * sinh ((W - x) / L) / sinh (W / L)) W = D * n0 / (L * sinh (W / L)) := by
  have hder : HasDerivAt (fun x ↦ n0 * sinh ((W - x) / L) / sinh (W / L)) _ W :=
    ((((hasDerivAt_id' _).const_sub W).div_const L).sinh.const_mul n0).div_const (sinh (W / L))
  rw [hder.deriv]
  simp
  ring

/-- The fraction of injected electrons lost in the base, 1 − 1/cosh u, has the derivative tanh u/cosh u with respect to u. -/
theorem deriv_of_fraction_lost_in_base (u : ℝ) (hu : 0 < u) :
    deriv (fun u ↦ 1 - 1 / cosh u) u = tanh u / cosh u := by
  have hder : HasDerivAt (fun u ↦ 1 - 1 / cosh u) _ u :=
    ((hasDerivAt_const _ 1).fun_div (hasDerivAt_id' _).cosh (by positivity)).const_sub 1
  rw [hder.deriv]
  simp only [Real.sinh_eq, Real.cosh_eq, Real.tanh_eq_sinh_div_cosh]
  field_simp
  ring

/-- The derivative of the gain a/(1 − a) with respect to a, multiplied by 1 − a, equals 1/(1 − a). Since 1 − a is a divided by the gain, this is the relative change of the gain per relative change of a. -/
theorem relative_sensitivity_of_current_gain (a : ℝ) (ha : 0 < a) (hne : 1 - a ≠ 0) :
    deriv (fun a ↦ a / (1 - a)) a * (1 - a) = 1 / (1 - a) := by
  have hder : HasDerivAt (fun a ↦ a / (1 - a)) _ a :=
    (hasDerivAt_id' _).fun_div ((hasDerivAt_id' _).const_sub 1) hne
  rw [hder.deriv]
  field_simp
  ring

end ElectronDiffusionInTheBaseAnd
